import Mathlib

/-!
# Landau theory near a tricritical point: scaling, zero-field order and the coexistence wing

A uniform order parameter η in a field h has free-energy density F = Aη²/2+bη⁴/4+cη⁶/6−hη, with A = a(T−T₀) and a, c > 0. In the scaling identity, x, Ap, bp, cp, hp stand for η, A, b, c, h, and lam is a scale factor. Elsewhere x = η/√(|b|/c). With t = Ac/b², u = hc^(3/2)/|b|^(5/2) and s = sign(b), the reduced free energy is f = tx²/2+sx⁴/4+x⁶/6−ux. Stationarity gives the equation of state u = tx+sx³+x⁵. In the zero-field theorems tq is −t. For b < 0, two minima coexist on a surface called a wing; p is the product of their positions x, and σ = √(3/4+3p/2) their sum. The wing ends at t = 9/20, x_w = √(3/10), u_w = 6x_w/25. In the expansion about this end, tq is 9/20−t and z is x−x_w.
-/

open Real

namespace LandauTheoryNearATricriticalPoint

/-- For positive η, A, b, c, h and λ, replacing (η, A, b, h) by (λη, λ⁴A, λ²b, λ⁵h) at fixed c multiplies the free-energy density by λ⁶. -/
theorem free_energy_scaling (x lam Ap bp cp hp : ℝ) (hx : 0 < x) (hlam : 0 < lam) (hAp : 0 < Ap) (hbp : 0 < bp)
    (hcp : 0 < cp) (hhp : 0 < hp) :
    lam ^ 4 * Ap * (lam * x) ^ 2 / 2 + lam ^ 2 * bp * (lam * x) ^ 4 / 4 + cp * (lam * x) ^ 6 / 6 - lam ^ 5 * hp * lam * x = lam ^ 6 * (Ap * x ^ 2 / 2 + bp * x ^ 4 / 4 + cp * x ^ 6 / 6 - hp * x) := by
  ring

/-- For b > 0 and tq = −t > 0, the value x² = (√(1 + 4tq) − 1)/2 satisfies x² + x⁴ = tq, the zero-field equation of state for nonzero x. -/
theorem zero_field_ordered_solution_positive_b (tq : ℝ) (htq : 0 < tq) :
    (√(1 + 4 * tq) - 1) / 2 + ((√(1 + 4 * tq) - 1) / 2) ^ 2 = tq := by
  grind

/-- For b < 0 and tq = −t > 0, the value x² = (√(1 + 4tq) + 1)/2 satisfies −x² + x⁴ = tq, the zero-field equation of state for nonzero x. -/
theorem zero_field_ordered_solution_negative_b (tq : ℝ) (htq : 0 < tq) :
    (-((√(1 + 4 * tq) + 1) / 2)) + ((√(1 + 4 * tq) + 1) / 2) ^ 2 = tq := by
  grind

/-- For b < 0 and tq = −t > 0, the zero-field solution x² = (√(1 + 4tq) + 1)/2 has the local exponent β_eff = tq · d ln|x|/d(tq) = (1 − 1/√(1 + 4tq))/4. -/
theorem zero_field_effective_beta_negative_b (tq : ℝ) (htq : 0 < tq) :
    tq * deriv (fun tq ↦ log ((√(1 + 4 * tq) + 1) / 2) / 2) tq = (1 - 1 / √(1 + 4 * tq)) / 4 := by
  have hder : HasDerivAt (fun tq ↦ log ((√(1 + 4 * tq) + 1) / 2) / 2) _ tq :=
    (((((((hasDerivAt_id' _).const_mul 4).const_add 1).sqrt (by positivity)).add_const 1).div_const 2).log (by positivity)).div_const 2
  rw [hder.deriv]
  grind

/-- For p > 0 and σ² = 3/4 + 3p/2, the combination σ⁴ − σ²p + 3p², which is 3t on the wing, equals 3(3/16 + p/2 + 5p²/4). -/
theorem wing_temperature_in_terms_of_product (p : ℝ) (hp : 0 < p) :
    (3 / 4 + 3 * p / 2) ^ 2 - (3 / 4 + 3 * p / 2) * p + 3 * p ^ 2 = 3 * (3 / 16 + p / 2 + 5 * p ^ 2 / 4) := by
  ring

/-- For b < 0 and positive x and p, the reduced free energy at t = 3/16 + p/2 + 5p²/4 and u = pσ³/3 equals (x² − σx + p)²((x + σ)² + p)/6 minus the x-independent term p²(3/4 + 5p/2)/6. -/
theorem wing_free_energy_factorization (x p : ℝ) (hx : 0 < x) (hp : 0 < p) :
    (x ^ 2 - √(3 / 4 + 3 * p / 2) * x + p) ^ 2 * ((x + √(3 / 4 + 3 * p / 2)) ^ 2 + p) / 6 - p ^ 2 * (3 / 4 + 5 * p / 2) / 6 = (3 / 16 + p / 2 + 5 * p ^ 2 / 4) * x ^ 2 / 2 - x ^ 4 / 4 + x ^ 6 / 6 - p * (√(3 / 4 + 3 * p / 2)) ^ 3 * x / 3 := by
  grind

/-- For b < 0, at t = 9/20 − tq and x = x_w + z with tq and z positive, the equation of state takes the exact form u − u_w = −tq(x_w + z) + 2z³ + 5x_w z⁴ + z⁵. -/
theorem equation_of_state_about_wing_end (z tq : ℝ) (hz : 0 < z) (htq : 0 < tq) :
    (9 / 20 - tq) * (√(3 / 10) + z) - (√(3 / 10) + z) ^ 3 + (√(3 / 10) + z) ^ 5 - 6 * √(3 / 10) / 25 = (-tq) * (√(3 / 10) + z) + 2 * z ^ 3 + 5 * √(3 / 10) * z ^ 4 + z ^ 5 := by
  grind

/-- For b < 0 and x > 0, inserting t = 3x² − 5x⁴, the condition du/dx = 0 under which a minimum disappears, into the equation of state gives the field u = 2x³(1 − 2x²). -/
theorem spinodal_field (x : ℝ) (hx : 0 < x) :
    (3 * x ^ 2 - 5 * x ^ 4) * x - x ^ 3 + x ^ 5 = 2 * x ^ 3 * (1 - 2 * x ^ 2) := by
  ring

end LandauTheoryNearATricriticalPoint
